import Mathlib

/-!
# Two-point GEDIIS-type energy interpolation: stationary value and cubic error

On a one-dimensional energy curve, two geometries x₁ < x₂ are stored with energies E₁, E₂ and gradients g₁, g₂. At x₁ + c(x₂ − x₁) the energy is estimated by the interpolation

Ẽ(c) = Ea + c·dE − c(1 − c)·L·G/2,

which is exact for quadratic curves. Here Ea = E₁, dE = E₂ − E₁, L = x₂ − x₁ > 0 is the separation of the points, and G = g₂ − g₁ > 0. The unconstrained minimum of Ẽ lies at c* = 1/2 − dE/(L·G).

For the error, the interpolation is applied to the cubic term t(x − x₁)³/6, with third derivative t, and z is the weight c of the second point. This term and its gradient vanish at x₁, so its energy difference is t·L³/6 and its gradient difference is the derivative of t·L³/6 with respect to L.
-/

open Real

namespace TwoPointGediisTypeEnergyInterpolation

/-- At the weight c* = 1/2 − dE/(L·G), the interpolated energy equals Ea + dE/2 − L·G/8 − dE²/(2·L·G). -/
theorem interpolated_energy_at_stationary_weight (L G Ea dE : ℝ) (hL : 0 < L) (hG : 0 < G) :
    Ea + (1 / 2 - dE / (L * G)) * dE - (1 / 2 - dE / (L * G)) * (1 - (1 / 2 - dE / (L * G))) * L * G / 2 = Ea + dE / 2 - L * G / 8 - dE ^ 2 / (2 * L * G) := by
  field_simp
  ring

/-- For the cubic term t(x − x₁)³/6, with z, L and t positive, the interpolated energy at weight z minus the term's true value at x₁ + z·L equals t·L³·z(1 − z)(2z − 1)/12. -/
theorem interpolation_error_for_cubic_term (z L t : ℝ) (hz : 0 < z) (hL : 0 < L) (ht : 0 < t) :
    z * t * L ^ 3 / 6 - z * (1 - z) * L * deriv (fun L ↦ t * L ^ 3 / 6) L / 2 - t * (z * L) ^ 3 / 6 = t * L ^ 3 * z * (1 - z) * (2 * z - 1) / 12 := by
  have hder : HasDerivAt (fun L ↦ t * L ^ 3 / 6) _ L :=
    (((hasDerivAt_id' _).fun_pow 3).const_mul t).div_const 6
  rw [hder.deriv]
  ring

end TwoPointGediisTypeEnergyInterpolation
